import Mathlib

/-!
# Areas, volume and chamfer width of an MgO cube with {110} chamfers

An MgO crystal is modelled as a centrosymmetric convex polyhedron: a cube whose edges are cut off by {110} facets, leaving six {100} squares and twelve hexagonal chamfers. The symbol hh is the distance from the centre to a {100} face, and h2 is the distance from the centre to a {110} facet; both are positive. The length bb = √2·h2 − hh is half the side of a {100} square. Both facet families are present for 0 < bb < hh. The following expressions for this shape are taken as premises: A1g = 24·bb² is the total {100} area, A2g = 6√2·(hh − bb)(hh + 3·bb) is the total {110} area, and Vg = 2·hh³ + 6·bb·hh² + 6·bb²·hh − 6·bb³ is the volume. Viewed along a cube axis, a chamfer runs from the point (hh, bb) to the point (bb, hh).
-/

open Real

namespace AreasVolumeAndChamferWidthOf

/-- The squared chamfer width 2·(hh − bb)², the squared distance between (hh, bb) and (bb, hh), equals (2√2·hh − 2·h2)². -/
theorem chamfer_width_sq_from_facet_distances (hh h2 bb : ℝ) (hhh : 0 < hh) (hh2 : 0 < h2) (ebb : bb = √2 * h2 - hh) :
    2 * (hh - bb) ^ 2 = (2 * √2 * hh - 2 * h2) ^ 2 := by
  subst ebb
  grind

/-- The volume Vg equals (hh·A1g + h2·A2g)/3, the summed volume of the pyramids that have the facets as bases and their apex at the centre. -/
theorem volume_eq_sum_of_facet_pyramids (hh h2 bb A1g A2g Vg : ℝ) (hhh : 0 < hh) (hh2 : 0 < h2) (ebb : bb = √2 * h2 - hh)
    (eA1g : A1g = 24 * bb ^ 2) (eA2g : A2g = 6 * √2 * (hh - bb) * (hh + 3 * bb))
    (eVg : Vg = 2 * hh ^ 3 + 6 * bb * hh ^ 2 + 6 * bb ^ 2 * hh - 6 * bb ^ 3) :
    (hh * A1g + h2 * A2g) / 3 = Vg := by
  subst eVg eA2g eA1g ebb
  ring

/-- With the volume written in terms of hh and h2, its derivative with respect to the {110} distance h2 at fixed {100} distance hh equals the total {110} area A2g. -/
theorem deriv_volume_wrt_110_distance_eq_110_area (hh h2 bb A2g : ℝ) (hhh : 0 < hh) (hh2 : 0 < h2) (ebb : bb = √2 * h2 - hh)
    (eA2g : A2g = 6 * √2 * (hh - bb) * (hh + 3 * bb)) :
    deriv (fun h2 ↦ 2 * hh ^ 3 + 6 * (√2 * h2 - hh) * hh ^ 2 + 6 * (√2 * h2 - hh) ^ 2 * hh - 6 * (√2 * h2 - hh) ^ 3) h2 = A2g := by
  subst eA2g ebb
  have hder : HasDerivAt (fun h2 ↦ 2 * hh ^ 3 + 6 * (√2 * h2 - hh) * hh ^ 2 + 6 * (√2 * h2 - hh) ^ 2 * hh - 6 * (√2 * h2 - hh) ^ 3) _ h2 :=
    (((((((hasDerivAt_id' _).const_mul (√2)).sub_const hh).const_mul 6).mul_const (hh ^ 2)).const_add (2 * hh ^ 3)).fun_add ((((((hasDerivAt_id' _).const_mul (√2)).sub_const hh).fun_pow 2).const_mul 6).mul_const hh)).fun_sub (((((hasDerivAt_id' _).const_mul (√2)).sub_const hh).fun_pow 3).const_mul 6)
  rw [hder.deriv]
  ring

end AreasVolumeAndChamferWidthOf
